import Mathlib

/-!
# Aluminium in a silicon oxide that grows and dissolves at once: steady thickness and concentration profile

A planar oxide on silicon dissolves at its outer surface at speed vs. At thickness L, it grows at the silicon interface at the assumed rate ks/(1 + L/ls), where ks is a speed proportional to the ozone concentration and ls is a constant length. For ks > vs, the steady thickness is ls·(ks/vs − 1).

The depth x is measured from the receding outer surface, so the oxide moves outward at speed vs. Aluminium is a dilute solute with concentration c(x) and constant diffusivity Ds. Its flux toward the silicon is −Ds·dc/dx − vs·c. The symbol t denotes a constant value of this flux, not time. The coefficient cz multiplies the exponential in the profile; at zero flux it is the concentration just inside the outer surface. All these quantities are taken positive.
-/

open Real

namespace AluminiumInASiliconOxideThat

/-- At the thickness L = ls·(ks/vs − 1), the growth rate ks/(1 + L/ls) equals the dissolution speed vs. -/
theorem growth_balances_dissolution_at_steady_thickness (vs ls ks : ℝ) (hvs : 0 < vs) (hls : 0 < ls) (hks : 0 < ks)
    (hne : 1 + ls * (ks / vs - 1) / ls ≠ 0) :
    ks / (1 + ls * (ks / vs - 1) / ls) = vs := by
  grind

/-- For the profile c(x) = −t/vs + cz·exp(−vs·x/Ds), the aluminium flux −Ds·dc/dx − vs·c equals t at every depth x > 0. -/
theorem constant_plus_exponential_profile_has_uniform_flux (x Ds vs cz t : ℝ) (hx : 0 < x) (hDs : 0 < Ds) (hvs : 0 < vs) (hcz : 0 < cz) (ht : 0 < t) :
    (-Ds) * deriv (fun x ↦ (-t) / vs + cz * exp ((-vs) * x / Ds)) x - vs * ((-t) / vs + cz * exp ((-vs) * x / Ds)) = t := by
  have hder : HasDerivAt (fun x ↦ (-t) / vs + cz * exp ((-vs) * x / Ds)) _ x :=
    ((((hasDerivAt_id' _).const_mul (-vs)).div_const Ds).exp.const_mul cz).const_add ((-t) / vs)
  rw [hder.deriv]
  field_simp
  ring

/-- For the profile c(x) = cz·exp(−vs·x/Ds), the inward diffusive flux −Ds·dc/dx equals the flux vs·c carried outward by the oxide at every depth x > 0. -/
theorem diffusion_cancels_outward_transport_for_exponential_profile (x Ds vs cz : ℝ) (hx : 0 < x) (hDs : 0 < Ds) (hvs : 0 < vs) (hcz : 0 < cz) :
    (-Ds) * deriv (fun x ↦ cz * exp ((-vs) * x / Ds)) x = vs * cz * exp ((-vs) * x / Ds) := by
  have hder : HasDerivAt (fun x ↦ cz * exp ((-vs) * x / Ds)) _ x :=
    (((hasDerivAt_id' _).const_mul (-vs)).div_const Ds).exp.const_mul cz
  rw [hder.deriv]
  field_simp

/-- For ks ≠ vs, the logarithmic derivative of the steady-thickness expression L = ls·(ks/vs − 1) with respect to ks is (ks/L)·∂L/∂ks = ks/(ks − vs). -/
theorem log_sensitivity_of_thickness_to_growth_speed (vs ls ks : ℝ) (hvs : 0 < vs) (hls : 0 < ls) (hks : 0 < ks)
    (hne : ls * (ks / vs - 1) ≠ 0) (hne1 : ks - vs ≠ 0) :
    ks * deriv (fun ks ↦ ls * (ks / vs - 1)) ks / (ls * (ks / vs - 1)) = ks / (ks - vs) := by
  have hder : HasDerivAt (fun ks ↦ ls * (ks / vs - 1)) _ ks :=
    (((hasDerivAt_id' _).div_const vs).sub_const 1).const_mul ls
  rw [hder.deriv]
  field_simp

/-- For ks ≠ vs, the logarithmic derivative of the steady-thickness expression L = ls·(ks/vs − 1) with respect to vs is (vs/L)·∂L/∂vs = −ks/(ks − vs). -/
theorem log_sensitivity_of_thickness_to_dissolution_speed (vs ls ks : ℝ) (hvs : 0 < vs) (hls : 0 < ls) (hks : 0 < ks)
    (hne : ls * (ks / vs - 1) ≠ 0) (hne1 : ks - vs ≠ 0) :
    vs * deriv (fun vs ↦ ls * (ks / vs - 1)) vs / (ls * (ks / vs - 1)) = (-ks) / (ks - vs) := by
  have hder : HasDerivAt (fun vs ↦ ls * (ks / vs - 1)) _ vs :=
    (((hasDerivAt_const _ ks).fun_div (hasDerivAt_id' _) (by positivity)).sub_const 1).const_mul ls
  rw [hder.deriv]
  field_simp
  ring

end AluminiumInASiliconOxideThat
